import Mathlib

/-!
# Overdispersed codeword errors in a tapered 3D NAND stack

In a 3D NAND stack the diameter of the channel hole varies from layer to layer. All bits of a codeword lie in one layer and share its raw error rate P. Given P, they fail independently, each with probability P. For a randomly picked codeword, P follows a beta distribution with parameters a, b > 0.

In the theorems, cc = a + b is the sum of the two beta parameters, and q = p(1 − p) is the variance of a single bit's error indicator (1 if wrong, 0 if right), where p = a/(a + b) is the mean error rate. The number of bits in the codeword is n, and k is the number of bits read so far when the codeword is read one bit at a time.
-/

open Real

namespace OverdispersedCodewordErrorsInATapered

/-- The within-layer term n·q·cc/(cc + 1) and the between-layer term n²·q/(cc + 1) of the error-count variance add up to the binomial variance n·q times the factor 1 + (n − 1)/(cc + 1). -/
theorem within_add_between_layer_variance_eq_binomial_mul_factor (n q cc : ℝ) (hn : 0 < n) (hq : 0 < q) (hcc : 0 < cc) :
    n * q * cc / (cc + 1) + n ^ 2 * q / (cc + 1) = n * q * (1 + (n - 1) / (cc + 1)) := by
  field_simp
  ring

/-- The formula V(k) = q·k·(cc + k)/(cc + 1) for the variance of the error count among the first k bits satisfies the recursion V(k + 1) = (cc + k + 2)/(cc + k) · V(k) + q for k > 0. -/
theorem running_count_variance_formula_satisfies_recursion (q cc k : ℝ) (hq : 0 < q) (hcc : 0 < cc) (hk : 0 < k) :
    q * (k + 1) * (cc + k + 1) / (cc + 1) = (cc + k + 2) / (cc + k) * q * k * (cc + k) / (cc + 1) + q := by
  field_simp
  ring

end OverdispersedCodewordErrorsInATapered
